import Mathlib

/-!
# Etch pit at a dislocation: edge stress field and stationary radii

A straight dislocation lies on the axis of a cylindrical etch pit in an isotropic, linear elastic crystal with shear modulus Gs and Poisson ratio nu. At distance x from the line and polar angle t, its edge part has radial stress P sin t, hoop stress Q sin t and radial displacement ur. D, A and H are constants in P = −D/x + 2Ax − 2H/x³. The pit has radius r, the crystal outer radius Ro.

The pit's free energy per depth combines dissolution, interface energy gam per area and the elastic term −(M b²/4π) ln r, with Burgers vector length b and effective modulus M. Two lengths enter: rFs = M b²/(8π² gam), and rcs, gam times the volume per atom over the free energy released per dissolved atom. Finally, s = √(1 − 4rFs/rcs).
-/

open Real

namespace EtchPitAtADislocationEdge

/-- For positive constants D, A and H, the hoop stress amplitude Q equals x dP/dx + 2P, which is the in-plane equilibrium condition. -/
theorem hoop_amplitude_from_radial_amplitude (x D A H P Q : ℝ) (hx : 0 < x) (hD : 0 < D) (hA : 0 < A) (hH : 0 < H)
    (eP : P = (-D) / x + 2 * A * x - 2 * H / x ^ 3)
    (eQ : Q = (-D) / x + 6 * A * x + 2 * H / x ^ 3) :
    x * deriv (fun x ↦ (-D) / x + 2 * A * x - 2 * H / x ^ 3) x + 2 * P = Q := by
  subst eQ eP
  have hder : HasDerivAt (fun x ↦ (-D) / x + 2 * A * x - 2 * H / x ^ 3) _ x :=
    (((hasDerivAt_const _ (-D)).fun_div (hasDerivAt_id' _) (by positivity)).fun_add ((hasDerivAt_id' _).const_mul (2 * A))).fun_sub ((hasDerivAt_const _ (2 * H)).fun_div ((hasDerivAt_id' _).fun_pow 3) (by positivity))
  rw [hder.deriv]
  field_simp
  ring

/-- For positive constants D, A and H, the hoop strain computed from the displacements satisfies Hooke's law in plane strain: 2Gs times this strain equals (1 − nu) Q sin t − nu P sin t. -/
theorem hoop_strain_satisfies_hooke_law (x t D A H Gs nu P Q ur : ℝ) (hx : 0 < x) (ht : 0 < t) (hD : 0 < D) (hA : 0 < A)
    (hH : 0 < H) (hGs : 0 < Gs) (hnu : 0 < nu)
    (eP : P = (-D) / x + 2 * A * x - 2 * H / x ^ 3)
    (eQ : Q = (-D) / x + 6 * A * x + 2 * H / x ^ 3)
    (eur : ur = ((-D) * (1 - 2 * nu) * sin t * log x + 2 * D * (1 - nu) * t * cos t + A * (1 - 4 * nu) * x ^ 2 * sin t + H * sin t / x ^ 2) / (2 * Gs)) :
    2 * Gs * (ur + deriv (fun t ↦ ((-D) * (1 + (1 - 2 * nu) * log x) * cos t - 2 * D * (1 - nu) * t * sin t - A * (5 - 4 * nu) * x ^ 2 * cos t - H * cos t / x ^ 2) / (2 * Gs)) t) / x = (1 - nu) * Q * sin t - nu * P * sin t := by
  subst eur eQ eP
  have hder : HasDerivAt (fun t ↦ ((-D) * (1 + (1 - 2 * nu) * log x) * cos t - 2 * D * (1 - nu) * t * sin t - A * (5 - 4 * nu) * x ^ 2 * cos t - H * cos t / x ^ 2) / (2 * Gs)) _ t :=
    (((((hasDerivAt_id' _).cos.const_mul ((-D) * (1 + (1 - 2 * nu) * log x))).fun_sub (((hasDerivAt_id' _).const_mul (2 * D * (1 - nu))).fun_mul (hasDerivAt_id' _).sin)).fun_sub ((hasDerivAt_id' _).cos.const_mul (A * (5 - 4 * nu) * x ^ 2))).fun_sub (((hasDerivAt_id' _).cos.const_mul H).div_const (x ^ 2))).div_const (2 * Gs)
  rw [hder.deriv]
  field_simp
  ring

/-- With A = D/(2(r² + Ro²)) and H = −D r² Ro²/(2(r² + Ro²)), the radial stress amplitude P equals −D(x² − r²)(Ro² − x²)/((r² + Ro²)x³). -/
theorem radial_amplitude_factorised (x D r Ro : ℝ) (hx : 0 < x) (hD : 0 < D) (hr : 0 < r) (hRo : 0 < Ro) :
    (-D) / x + D * x / (r ^ 2 + Ro ^ 2) + D * r ^ 2 * Ro ^ 2 / ((r ^ 2 + Ro ^ 2) * x ^ 3) = (-D) * (x ^ 2 - r ^ 2) * (Ro ^ 2 - x ^ 2) / ((r ^ 2 + Ro ^ 2) * x ^ 3) := by
  field_simp
  ring

/-- For a 60° dislocation, the screw part 1/4 and the edge part 3/(4(1 − nu)) of the ratio M/Gs add up to (4 − nu)/(4(1 − nu)). -/
theorem effective_modulus_ratio_sixty_degree (nu : ℝ) (hnu : 0 < nu) (hne : 4 * (1 - nu) ≠ 0) :
    1 / 4 + 3 / (4 * (1 - nu)) = (4 - nu) / (4 * (1 - nu)) := by
  grind

/-- At the pit radius rcs(1 + s)/2, the radius times the derivative of the pit's free energy with respect to radius is zero. -/
theorem free_energy_stationary_at_larger_radius (gam M b s rFs rcs : ℝ) (hgam : 0 < gam) (hM : 0 < M) (hb : 0 < b) (hs : 0 < s)
    (hne : 1 - s ^ 2 ≠ 0) (hne1 : 4 * (M * b ^ 2 / (8 * π ^ 2 * gam)) / (1 - s ^ 2) ≠ 0)
    (erFs : rFs = M * b ^ 2 / (8 * π ^ 2 * gam)) (ercs : rcs = 4 * rFs / (1 - s ^ 2)) :
    rcs * (1 + s) / 2 * deriv (fun r ↦ (-π) * r ^ 2 * gam / (4 * (M * b ^ 2 / (8 * π ^ 2 * gam)) / (1 - s ^ 2)) + 2 * π * r * gam - M * b ^ 2 / (4 * π) * log r) (rcs * (1 + s) / 2) + M * b ^ 2 / (4 * π) = M * b ^ 2 / (4 * π) := by
  subst ercs erFs
  have hder : HasDerivAt (fun r ↦ (-π) * r ^ 2 * gam / (4 * (M * b ^ 2 / (8 * π ^ 2 * gam)) / (1 - s ^ 2)) + 2 * π * r * gam - M * b ^ 2 / (4 * π) * log r) _ (4 * (M * b ^ 2 / (8 * π ^ 2 * gam)) / (1 - s ^ 2) * (1 + s) / 2) :=
    ((((((hasDerivAt_id' _).fun_pow 2).const_mul (-π)).mul_const gam).div_const (4 * (M * b ^ 2 / (8 * π ^ 2 * gam)) / (1 - s ^ 2))).fun_add (((hasDerivAt_id' _).const_mul (2 * π)).mul_const gam)).fun_sub (((hasDerivAt_id' _).log (by positivity)).const_mul (M * b ^ 2 / (4 * π)))
  rw [hder.deriv]
  grind

/-- The smaller stationary pit radius, rcs(1 − s)/2, equals 2rFs/(1 + s). -/
theorem smaller_stationary_radius_alternative_form (gam M b s rFs rcs : ℝ) (hgam : 0 < gam) (hM : 0 < M) (hb : 0 < b) (hs : 0 < s)
    (hne : 1 - s ^ 2 ≠ 0) (erFs : rFs = M * b ^ 2 / (8 * π ^ 2 * gam))
    (ercs : rcs = 4 * rFs / (1 - s ^ 2)) :
    rcs * (1 - s) / 2 = 2 * rFs / (1 + s) := by
  subst ercs erFs
  field_simp
  ring

end EtchPitAtADislocationEdge
